import Mathlib

/-!
# Anisotropy differences in a two-gap uniaxial superconductor

A clean, weakly coupled singlet superconductor with uniaxial symmetry and an inversion centre has two Fermi sheets with constant gaps Δ₁, Δ₂. Pairing is separable, electrodynamics is local, and the upper critical field is orbital. With n₂ the density-of-states fraction of sheet 2 and v the Fermi velocity, xs = n₂⟨v_a²⟩₂/⟨v_a²⟩ and ys = n₂⟨v_c²⟩₂/⟨v_c²⟩ are that sheet's shares in the in-plane and c-axis response at T = 0, and ks = 1 − (Δ₂/Δ₁)². Brackets average over the Fermi surface or, with a subscript, one sheet.

Let γ₀ = λ_c/λ_a be the penetration-depth anisotropy at T = 0, Γ the critical-field anisotropy Bc2(∥a)/Bc2(∥c) at Tc, and γᵢ² = ⟨v_a²⟩ᵢ/⟨v_c²⟩ᵢ. The theorems are algebraic identities for these expressions, taken as given: Γ²/γ₀² = (1 − ks·xs)/(1 − ks·ys), γ₁²/γ₀² = (1 − xs)/(1 − ys) and γ₂²/γ₀² = xs/ys.
-/

open Real

namespace AnisotropyDifferencesInATwoGap

/-- For positive xs, ys and ks with ks·ys ≠ 1, the expression for Γ²/γ₀² − 1, which compares the critical-field anisotropy at Tc with the penetration-depth anisotropy at T = 0, equals ks·(ys − xs)/(1 − ks·ys). -/
theorem squared_anisotropy_ratio_sub_one_eq (xs ys ks : ℝ) (hxs : 0 < xs) (hys : 0 < ys) (hks : 0 < ks) (hne : 1 - ks * ys ≠ 0) :
    (1 - ks * xs) / (1 - ks * ys) - 1 = ks * (ys - xs) / (1 - ks * ys) := by
  field_simp
  ring

/-- For positive shares xs and ys with ys ≠ 1, the expression for (γ₁² − γ₂²)/γ₀², the difference of the squared sheet anisotropies in units of γ₀², equals (ys − xs)/(ys·(1 − ys)). -/
theorem squared_sheet_anisotropy_difference_eq (xs ys : ℝ) (hxs : 0 < xs) (hys : 0 < ys) (hne : 1 - ys ≠ 0) (hne1 : ys * (1 - ys) ≠ 0) :
    (1 - xs) / (1 - ys) - xs / ys = (ys - xs) / (ys * (1 - ys)) := by
  field_simp
  ring

end AnisotropyDifferencesInATwoGap
